import Mathlib

/-!
# Changes of variable in the Lindhard–Nielsen–Scharff cross section

A projectile scatters classically and elastically off an atom in a repulsive potential with screening length a. With reduced energy ε and centre-of-mass deflection θ, set η = ε sin(θ/2) and t = η²; the recoil energy is proportional to t. The impulse approximation, extrapolated to all angles, gives the Lindhard–Nielsen–Scharff cross section dσ = πa² f(η) dη/η², where f is fixed by the shape of the potential. For the Coulomb potential, f = 1/(2η). The stopping cross section is the integral of the recoil energy over dσ.

In the first and third theorems, x is t, so √x is η. In the second theorem, x is the angle θ and y is the reduced energy ε, so y sin(x/2) is η. All derivatives are taken with respect to x.
-/

open Real

namespace ChangesOfVariableInTheLindhard

/-- For t > 0 and η = √t, the factor dη/η² of the cross section equals dt/(2t^(3/2)), that is, (dη/dt)/t = 1/(2t^(3/2)). -/
theorem cross_section_measure_in_terms_of_t (x : ℝ) (hx : 0 < x) :
    deriv (fun x ↦ √x) x / x = 1 / (2 * (√x) ^ 3) := by
  have hder : HasDerivAt (fun x ↦ √x) _ x :=
    (hasDerivAt_id' _).sqrt (by positivity)
  rw [hder.deriv]
  grind

/-- For θ > 0, ε > 0 and sin(θ/2) ≠ 0, with η = ε sin(θ/2), the Coulomb expression (dη/dθ)/(2η³) for dσ/dθ in units of πa² equals the Rutherford form cos(θ/2)/(4ε² sin³(θ/2)). -/
theorem coulomb_cross_section_takes_rutherford_form (x y : ℝ) (hx : 0 < x) (hy : 0 < y) (hne : 2 * (y * sin (x / 2)) ^ 3 ≠ 0)
    (hne1 : 4 * y ^ 2 * (sin (x / 2)) ^ 3 ≠ 0) :
    deriv (fun x ↦ y * sin (x / 2)) x / (2 * (y * sin (x / 2)) ^ 3) = cos (x / 2) / (4 * y ^ 2 * (sin (x / 2)) ^ 3) := by
  have hder : HasDerivAt (fun x ↦ y * sin (x / 2)) _ x :=
    ((hasDerivAt_id' _).div_const 2).sin.const_mul y
  rw [hder.deriv]
  field_simp
  ring

/-- For t > 0, the recoil weight t times the cross-section factor 1/(2t^(3/2)) equals the derivative of η = √t with respect to t, that is, t dt/(2t^(3/2)) = dη. -/
theorem recoil_weighted_measure_eq_deriv_sqrt (x : ℝ) (hx : 0 < x) :
    x / (2 * (√x) ^ 3) = deriv (fun x ↦ √x) x := by
  have hder : HasDerivAt (fun x ↦ √x) _ x :=
    (hasDerivAt_id' _).sqrt (by positivity)
  rw [hder.deriv]
  grind

end ChangesOfVariableInTheLindhard
